import Mathlib

/-!
# Time scale and integrand for polarisation reversal in a resistor–ferroelectric circuit

A uniform ferroelectric film of thickness l and electrode area S is charged through a series resistance Z by a constant source voltage. Its free charge per area P has the free energy per volume −a·P²/2 + b·P⁴/4, with a, b > 0, and relaxes by r·dP/dt = E − (−a·P + b·P³), where E is the field in the film and r the damping coefficient. The static field −a·P + b·P³ has its local maximum Es at P = −Pm and its local minimum −Es at P = +Pm.

The scaled variable is x = P/Pm, and the static voltage in units of l·Es is (x³ − 3x)/2. The source voltage exceeds l·Es, and c is the value of x at which the film finally comes to rest.
-/

open Real

namespace TimeScaleAndIntegrandForPolarisation

/-- The time scale (S·Z + r·l)·Pm/(l·Es) of the polarisation reversal equals 3(S·Z + r·l)/(2·l·a). -/
theorem switching_time_scale_eq (a b l S Z r Pm Es : ℝ) (ha : 0 < a) (hb : 0 < b) (hl : 0 < l) (hS : 0 < S) (hZ : 0 < Z)
    (hr : 0 < r) (ePm : Pm = √(a / (3 * b))) (eEs : Es = 2 * a * Pm / 3) :
    (S * Z + r * l) * Pm / (l * Es) = 3 * (S * Z + r * l) / (2 * l * a) := by
  subst eEs ePm
  field_simp

/-- Twice the difference between the scaled static voltages at c and at x is the product of c − x and the quadratic x² + c·x + c² − 3. -/
theorem static_voltage_difference_factorises (c x : ℝ) (hc : 0 < c) :
    (c - x) * (x ^ 2 + c * x + c ^ 2 - 3) = c ^ 3 - 3 * c - x ^ 3 + 3 * x := by
  ring

/-- When 1/(c − x) and (x + 2c)/(x² + c·x + c² − 3) are added over their common denominator, the numerator is 3(c² − 1). -/
theorem partial_fraction_numerator_eq (c x : ℝ) (hc : 0 < c) :
    x ^ 2 + c * x + c ^ 2 - 3 + (x + 2 * c) * (c - x) = 3 * (c ^ 2 - 1) := by
  ring

end TimeScaleAndIntegrandForPolarisation
